import Mathlib

/-!
# Capillary instability of a cylindrical metal bridge between two electrodes

A metal cylinder of radius r, length L and uniform resistivity rh joins two plane electrodes; its resistance is rh·L/(πr²). It deforms at fixed volume with isotropic surface energy. Each rim is either pinned or slides freely. The critical radii for linear instability, taken as given here, are L/(2π) for two pinned rims and L/π for two sliding rims.

With one rim of each kind, volume conservation requires sin x − x·cos x = 0, where x is the axial wavenumber of the perturbation times L.

For pinned rims, a finite deformation has local radius a given by a² = r²(1 + ep·sin(kz)), where z is the axial position, k the wavenumber and ep the relative amplitude of the modulation of a². Its surface area is 2π∫√[a² + (aa′)²] dz, where aa′ is half the derivative of a² with respect to z.
-/

open Real

namespace CapillaryInstabilityOfACylindricalMetal

/-- For x > 0, the function sin x − x·cos x, which appears in the volume condition for one pinned and one sliding rim, has the derivative x·sin x. -/
theorem deriv_mixed_rim_volume_condition (x : ℝ) (hx : 0 < x) :
    deriv (fun x ↦ sin x - x * cos x) x = x * sin x := by
  have hder : HasDerivAt (fun x ↦ sin x - x * cos x) _ x :=
    (hasDerivAt_id' _).sin.fun_sub ((hasDerivAt_id' _).fun_mul (hasDerivAt_id' _).cos)
  rw [hder.deriv]
  ring

/-- For the profile a² = r²(1 + ep·sin(kz)), the radicand a² + (aa′)² of the area integral equals r²[1 + ep·sin(kz) + (k·r·ep/2)²·cos²(kz)]. -/
theorem area_radicand_of_sinusoidal_bridge (z r k ep : ℝ) (hz : 0 < z) (hr : 0 < r) (hk : 0 < k) (hep : 0 < ep) :
    r ^ 2 * (1 + ep * sin (k * z)) + (deriv (fun z ↦ r ^ 2 * (1 + ep * sin (k * z))) z / 2) ^ 2 = r ^ 2 * (1 + ep * sin (k * z) + (k * r * ep / 2) ^ 2 * (cos (k * z)) ^ 2) := by
  have hder : HasDerivAt (fun z ↦ r ^ 2 * (1 + ep * sin (k * z))) _ z :=
    ((((hasDerivAt_id' _).const_mul k).sin.const_mul ep).const_add 1).const_mul (r ^ 2)
  rw [hder.deriv]
  ring

/-- At the radius L/(2π), the critical radius for two pinned rims, the resistance of the cylinder equals 4π·rh/L. -/
theorem resistance_at_pinned_critical_radius (L rh : ℝ) (hL : 0 < L) (hrh : 0 < rh) :
    rh * L / (π * (L / (2 * π)) ^ 2) = 4 * π * rh / L := by
  field_simp
  ring

/-- At the radius L/π, the critical radius for two sliding rims, the resistance of the cylinder equals π·rh/L. -/
theorem resistance_at_sliding_critical_radius (L rh : ℝ) (hL : 0 < L) (hrh : 0 < rh) :
    rh * L / (π * (L / π) ^ 2) = π * rh / L := by
  field_simp

end CapillaryInstabilityOfACylindricalMetal
